import Mathlib

/-!
# Double-layer repulsion and van der Waals attraction between a sphere and a plate

A sphere faces a flat plate across a liquid-filled gap h. Their surface potentials are weak and of the same sign, and the fields of the two surfaces superpose linearly. The sphere's radius is much larger than h and than the screening length 1/κ. The double-layer repulsion is then proportional to κ·exp(−κh), and the nonretarded van der Waals attraction to 1/h². The potentials, the permittivity of the liquid and the Hamaker constant are held fixed.

Both x and y stand for the dimensionless product κh, the gap measured in screening lengths. For x, the gap h varies at fixed κ, and the ratio of repulsion to attraction is proportional to x²·exp(−x). For y, κ varies at fixed h, and the same ratio is proportional to y·exp(−y).
-/

open Real

namespace DoubleLayerRepulsionAndVanDer

/-- At fixed κ, the ratio of repulsion to attraction is, up to a constant factor, x²·exp(−x). Its derivative with respect to the scaled gap x is x(2 − x)·exp(−x) for x > 0. -/
theorem deriv_force_ratio_at_fixed_screening (x : ℝ) (hx : 0 < x) :
    deriv (fun x ↦ x ^ 2 * exp (-x)) x = x * (2 - x) * exp (-x) := by
  have hder : HasDerivAt (fun x ↦ x ^ 2 * exp (-x)) _ x :=
    ((hasDerivAt_id' _).fun_pow 2).fun_mul (hasDerivAt_id' _).fun_neg.exp
  rw [hder.deriv]
  ring

/-- At fixed gap h, the ratio of repulsion to attraction is, up to a constant factor, y·exp(−y). Its derivative with respect to the scaled screening constant y is (1 − y)·exp(−y) for y > 0. -/
theorem deriv_force_ratio_at_fixed_gap (y : ℝ) (hy : 0 < y) :
    deriv (fun y ↦ y * exp (-y)) y = (1 - y) * exp (-y) := by
  have hder : HasDerivAt (fun y ↦ y * exp (-y)) _ y :=
    (hasDerivAt_id' _).fun_mul (hasDerivAt_id' _).fun_neg.exp
  rw [hder.deriv]
  ring

end DoubleLayerRepulsionAndVanDer
